import Mathlib

/-!
# Amplitude noise in singly resonant frequency doubling

A ring cavity doubles the frequency of a pump beam. Only the fundamental resonates, exactly on resonance; the harmonic leaves after each pass, and round-trip losses are small. The fundamental has the real steady-state amplitude a, and m is the conversion coefficient, so that g = m·a² is the amplitude decay rate due to conversion. The amplitude decay rates through the input coupler and through other losses are kc and kl, with sum k. The steady-state pump amplitude is ((kc + kl)·a + m·a³)/√(2·kc), and the harmonic amplitude is √m·a².

For small fluctuations, V is the amplitude noise of the pump and S that of the outgoing harmonic, both at angular frequency Om and in units of shot noise. All inputs other than the pump are vacuum, and the inputs are uncorrelated.
-/

open Real

namespace AmplitudeNoiseInSinglyResonantFrequency

/-- The derivative of the steady-state harmonic amplitude with respect to the pump amplitude, taken as the ratio of their derivatives with respect to a, is 2·√m·a·√(2·kc)/(k + 3·m·a²). -/
theorem harmonic_amplitude_slope_against_pump_amplitude (a m kc kl k : ℝ) (ha : 0 < a) (hm : 0 < m) (hkc : 0 < kc) (hkl : 0 < kl)
    (hne : deriv (fun a ↦ ((kc + kl) * a + m * a ^ 3) / √(2 * kc)) a ≠ 0) (ek : k = kc + kl) :
    deriv (fun a ↦ √m * a ^ 2) a / deriv (fun a ↦ ((kc + kl) * a + m * a ^ 3) / √(2 * kc)) a = 2 * √m * a * √(2 * kc) / (k + 3 * m * a ^ 2) := by
  subst ek
  have hder1 : HasDerivAt (fun a ↦ √m * a ^ 2) _ a :=
    ((hasDerivAt_id' _).fun_pow 2).const_mul (√m)
  have hder2 : HasDerivAt (fun a ↦ ((kc + kl) * a + m * a ^ 3) / √(2 * kc)) _ a :=
    (((hasDerivAt_id' _).const_mul (kc + kl)).fun_add (((hasDerivAt_id' _).fun_pow 3).const_mul m)).div_const (√(2 * kc))
  rw [hder1.deriv, hder2.deriv]
  field_simp
  ring

/-- The contributions of the harmonic vacuum input, the pump and the vacuum entering through other losses add up to the harmonic noise S, written as 1 minus a single fraction. -/
theorem harmonic_noise_eq_sum_of_input_contributions (g kc kl Om V k S : ℝ) (hg : 0 < g) (hkc : 0 < kc) (hkl : 0 < kl) (hOm : 0 < Om)
    (hV : 0 < V) (ek : k = kc + kl)
    (eS : S = 1 - 8 * g * (g - kc * (V - 1)) / ((k + 3 * g) ^ 2 + Om ^ 2)) :
    ((k - g) ^ 2 + Om ^ 2 + 8 * g * (kc * V + kl)) / ((k + 3 * g) ^ 2 + Om ^ 2) = S := by
  subst eS ek
  field_simp
  ring

/-- The difference between the harmonic noise S and 1/9 is written as a single fraction, in which the pump noise enters through V - 1. -/
theorem harmonic_noise_minus_one_ninth (g kc kl Om V k S : ℝ) (hg : 0 < g) (hkc : 0 < kc) (hkl : 0 < kl) (hOm : 0 < Om)
    (hV : 0 < V) (ek : k = kc + kl)
    (eS : S = 1 - 8 * g * (g - kc * (V - 1)) / ((k + 3 * g) ^ 2 + Om ^ 2)) :
    S - 1 / 9 = 8 * (k ^ 2 + 6 * g * k + Om ^ 2 + 9 * g * kc * (V - 1)) / (9 * ((k + 3 * g) ^ 2 + Om ^ 2)) := by
  subst eS ek
  field_simp
  ring

/-- At zero noise frequency, without other losses and with the coupler decay rate equal to the conversion rate g, the harmonic noise is V/2. -/
theorem harmonic_noise_eq_half_pump_noise (g V : ℝ) (hg : 0 < g) (hV : 0 < V) (hne : (g + 0 + 3 * g) ^ 2 + 0 ^ 2 ≠ 0) :
    1 - 8 * g * (g - g * (V - 1)) / ((g + 0 + 3 * g) ^ 2 + 0 ^ 2) = V / 2 := by
  field_simp
  ring

end AmplitudeNoiseInSinglyResonantFrequency
